import Mathlib

/-!
# Strain coupling and elastic cladding in the Landau free energy of a rock-salt (111) layer

A rock-salt crystal with [111] sublattice displacement Qs (in lattice constants) and strain es has free energy density F = aa·Qs²/2+bb·Qs⁴/4+cc·Qs⁶/6+gg·es·Qs²+CC·es²/2. The applied stress is sig; bn = 2gg²/CC−bb is minus the stress-free quartic coefficient.

A uniform, linearly elastic (111) layer with cubic elastic constants p11, p12, p44 has normal strain ws, isotropic in-plane strain us, dilatation vs = ws+2us and rhombohedral shear ss = ws−us. Its strain energy density is W = Bs·vs²/2+Gs·ss²/2+(gv·vs+gs·ss)·Qs², with moduli Bs, Gs and couplings gv, gs. Msym and Ms denote its biaxial modulus, −lsym·Qs² and −ls·Qs² its spontaneous in-plane strain, and wrel the relaxed ws. Further, rr = gv²/Bs+gs²/Gs, Ssym = 2rr and Dsym = 4Msym·lsym².

A symmetric bonded cladding, unstressed at misfit strain um, adds ks·Ms·(us−um)² per layer volume; ks is the cladding-to-layer ratio of biaxial modulus times thickness. The relaxed us is urel, and Umin is the in-plane elastic energy there.
-/

open Real

namespace StrainCouplingAndElasticCladdingIn

/-- For positive coefficients and displacement, the stress ∂F/∂es at the strain es = (sig − gg·Qs²)/CC equals sig. -/
theorem stress_at_relaxed_strain_eq_applied_stress (aa bb cc gg CC Qs sig : ℝ) (haa : 0 < aa) (hbb : 0 < bb) (hcc : 0 < cc) (hgg : 0 < gg)
    (hCC : 0 < CC) (hQs : 0 < Qs) :
    deriv (fun es ↦ aa * Qs ^ 2 / 2 + bb * Qs ^ 4 / 4 + cc * Qs ^ 6 / 6 + gg * es * Qs ^ 2 + CC * es ^ 2 / 2) ((sig - gg * Qs ^ 2) / CC) = sig := by
  have hder : HasDerivAt (fun es ↦ aa * Qs ^ 2 / 2 + bb * Qs ^ 4 / 4 + cc * Qs ^ 6 / 6 + gg * es * Qs ^ 2 + CC * es ^ 2 / 2) _ ((sig - gg * Qs ^ 2) / CC) :=
    ((((hasDerivAt_id' _).const_mul gg).mul_const (Qs ^ 2)).const_add (aa * Qs ^ 2 / 2 + bb * Qs ^ 4 / 4 + cc * Qs ^ 6 / 6)).fun_add ((((hasDerivAt_id' _).fun_pow 2).const_mul CC).div_const 2)
  rw [hder.deriv]
  grind

/-- For positive coefficients and displacement, substituting the stress-free strain es = −gg·Qs²/CC into F gives a sixth-degree polynomial in Qs with bb replaced by bb − 2gg²/CC and with aa and cc unchanged. -/
theorem stress_free_strain_lowers_quartic_coefficient (aa bb cc gg CC Qs : ℝ) (haa : 0 < aa) (hbb : 0 < bb) (hcc : 0 < cc) (hgg : 0 < gg)
    (hCC : 0 < CC) (hQs : 0 < Qs) :
    aa * Qs ^ 2 / 2 + bb * Qs ^ 4 / 4 + cc * Qs ^ 6 / 6 + gg * ((-gg) * Qs ^ 2 / CC) * Qs ^ 2 + CC * ((-gg) * Qs ^ 2 / CC) ^ 2 / 2 = aa * Qs ^ 2 / 2 + (bb - 2 * gg ^ 2 / CC) * Qs ^ 4 / 4 + cc * Qs ^ 6 / 6 := by
  field_simp
  ring

/-- For positive coefficients and displacement, F − sig·es at the relaxed strain has aa replaced by aa + 2gg·sig/CC and gains the constant −sig²/(2CC). The quartic coefficient keeps its stress-free value bb − 2gg²/CC. -/
theorem constant_stress_shifts_quadratic_coefficient (aa bb cc gg CC Qs sig : ℝ) (haa : 0 < aa) (hbb : 0 < bb) (hcc : 0 < cc) (hgg : 0 < gg)
    (hCC : 0 < CC) (hQs : 0 < Qs) :
    aa * Qs ^ 2 / 2 + bb * Qs ^ 4 / 4 + cc * Qs ^ 6 / 6 + gg * ((sig - gg * Qs ^ 2) / CC) * Qs ^ 2 + CC * ((sig - gg * Qs ^ 2) / CC) ^ 2 / 2 - sig * ((sig - gg * Qs ^ 2) / CC) = (aa + 2 * gg * sig / CC) * Qs ^ 2 / 2 + (bb - 2 * gg ^ 2 / CC) * Qs ^ 4 / 4 + cc * Qs ^ 6 / 6 - sig ^ 2 / (2 * CC) := by
  field_simp
  ring

/-- For positive aa, cc, bn and Qs, the free energy with quartic coefficient −bn equals (aa − 3bn²/(16cc))·Qs²/2 + cc·Qs²·(Qs² − 3bn/(4cc))²/6. -/
theorem free_energy_completed_square_for_negative_quartic_coefficient (aa cc Qs bn : ℝ) (haa : 0 < aa) (hcc : 0 < cc) (hQs : 0 < Qs) (hbn : 0 < bn) :
    aa * Qs ^ 2 / 2 - bn * Qs ^ 4 / 4 + cc * Qs ^ 6 / 6 = (aa - 3 * bn ^ 2 / (16 * cc)) * Qs ^ 2 / 2 + cc * Qs ^ 2 * (Qs ^ 2 - 3 * bn / (4 * cc)) ^ 2 / 6 := by
  field_simp
  ring

/-- With each diagonal strain component equal to vs/3 and each off-diagonal one equal to ss/3, the cubic elastic energy splits into a dilatation term with modulus (p11 + 2p12)/3 and a shear term with modulus 4p44/3. -/
theorem cubic_elastic_energy_in_dilatation_and_shear (p11 p12 p44 vs ss : ℝ) (hp11 : 0 < p11) (hp12 : 0 < p12) (hp44 : 0 < p44) :
    3 * p11 * (vs / 3) ^ 2 / 2 + 3 * p12 * (vs / 3) ^ 2 + 6 * p44 * (ss / 3) ^ 2 = (p11 + 2 * p12) / 3 * vs ^ 2 / 2 + 4 * p44 / 3 * ss ^ 2 / 2 := by
  ring

/-- On the line vs = gv·es/Bs, ss = gs·es/Gs, the energy W equals rr·es·Qs² + rr·es²/2. These are the strain terms of F with gg = CC = rr. -/
theorem strain_energy_on_line_has_single_strain_form (Qs Bs Gs es gv gs rr : ℝ) (hQs : 0 < Qs) (hBs : 0 < Bs) (hGs : 0 < Gs)
    (err : rr = gv ^ 2 / Bs + gs ^ 2 / Gs) :
    Bs * (gv * es / Bs) ^ 2 / 2 + Gs * (gs * es / Gs) ^ 2 / 2 + (gv * (gv * es / Bs) + gs * (gs * es / Gs)) * Qs ^ 2 = rr * es * Qs ^ 2 + rr * es ^ 2 / 2 := by
  subst err
  field_simp
  ring

/-- At the stress-free strains vs = −gv·Qs²/Bs and ss = −gs·Qs²/Gs, the energy W equals −Ssym·Qs⁴/4. -/
theorem strain_energy_at_stress_free_strains (Qs Bs Gs gv gs rr Ssym : ℝ) (hQs : 0 < Qs) (hBs : 0 < Bs) (hGs : 0 < Gs)
    (err : rr = gv ^ 2 / Bs + gs ^ 2 / Gs) (eSsym : Ssym = 2 * rr) :
    Bs * ((-gv) * Qs ^ 2 / Bs) ^ 2 / 2 + Gs * ((-gs) * Qs ^ 2 / Gs) ^ 2 / 2 + (gv * ((-gv) * Qs ^ 2 / Bs) + gs * ((-gs) * Qs ^ 2 / Gs)) * Qs ^ 2 = (-Ssym) * Qs ^ 4 / 4 := by
  subst eSsym err
  field_simp
  ring

/-- At fixed in-plane strain, the normal stress ∂W/∂ws equals (Bs + Gs)·(ws − wrel), where wrel = −((2Bs − Gs)·us + (gv + gs)·Qs²)/(Bs + Gs). -/
theorem normal_stress_proportional_to_departure_from_relaxed_strain (Qs Bs Gs us ws gv gs wrel : ℝ) (hQs : 0 < Qs) (hBs : 0 < Bs) (hGs : 0 < Gs)
    (ewrel : wrel = (-((2 * Bs - Gs) * us + (gv + gs) * Qs ^ 2)) / (Bs + Gs)) :
    deriv (fun ws ↦ Bs * (ws + 2 * us) ^ 2 / 2 + Gs * (ws - us) ^ 2 / 2 + (gv * (ws + 2 * us) + gs * (ws - us)) * Qs ^ 2) ws = (Bs + Gs) * (ws - wrel) := by
  subst ewrel
  have hder : HasDerivAt (fun ws ↦ Bs * (ws + 2 * us) ^ 2 / 2 + Gs * (ws - us) ^ 2 / 2 + (gv * (ws + 2 * us) + gs * (ws - us)) * Qs ^ 2) _ ws :=
    ((((((hasDerivAt_id' _).add_const (2 * us)).fun_pow 2).const_mul Bs).div_const 2).fun_add (((((hasDerivAt_id' _).sub_const us).fun_pow 2).const_mul Gs).div_const 2)).fun_add (((((hasDerivAt_id' _).add_const (2 * us)).const_mul gv).fun_add (((hasDerivAt_id' _).sub_const us).const_mul gs)).mul_const (Qs ^ 2))
  rw [hder.deriv]
  field_simp
  ring

/-- At ws = wrel, the energy W equals −Ssym·Qs⁴/4 + Msym·(us + lsym·Qs²)², with Msym = 9Bs·Gs/(2(Bs + Gs)) and lsym = (gv/Bs − gs/Gs)/3. -/
theorem strain_energy_at_zero_normal_stress (Qs Bs Gs us gv gs Msym rr Ssym lsym wrel : ℝ) (hQs : 0 < Qs) (hBs : 0 < Bs)
    (hGs : 0 < Gs) (eMsym : Msym = 9 * Bs * Gs / (2 * (Bs + Gs)))
    (err : rr = gv ^ 2 / Bs + gs ^ 2 / Gs) (eSsym : Ssym = 2 * rr)
    (elsym : lsym = (gv / Bs - gs / Gs) / 3)
    (ewrel : wrel = (-((2 * Bs - Gs) * us + (gv + gs) * Qs ^ 2)) / (Bs + Gs)) :
    Bs * (wrel + 2 * us) ^ 2 / 2 + Gs * (wrel - us) ^ 2 / 2 + (gv * (wrel + 2 * us) + gs * (wrel - us)) * Qs ^ 2 = (-Ssym) * Qs ^ 4 / 4 + Msym * (us + lsym * Qs ^ 2) ^ 2 := by
  subst ewrel elsym eSsym err eMsym
  field_simp
  ring

/-- The in-plane elastic energy of layer and cladding, Ms·(us + ls·Qs²)² + ks·Ms·(us − um)², has derivative 2Ms·(1 + ks)·(us − urel) with respect to us, where urel = (ks·um − ls·Qs²)/(1 + ks). -/
theorem clad_layer_energy_derivative_in_in_plane_strain (Qs ks Ms us um ls urel : ℝ) (hQs : 0 < Qs) (hks : 0 < ks) (hMs : 0 < Ms)
    (eurel : urel = (ks * um - ls * Qs ^ 2) / (1 + ks)) :
    deriv (fun us ↦ Ms * (us + ls * Qs ^ 2) ^ 2 + ks * Ms * (us - um) ^ 2) us = 2 * Ms * (1 + ks) * (us - urel) := by
  subst eurel
  have hder : HasDerivAt (fun us ↦ Ms * (us + ls * Qs ^ 2) ^ 2 + ks * Ms * (us - um) ^ 2) _ us :=
    ((((hasDerivAt_id' _).add_const (ls * Qs ^ 2)).fun_pow 2).const_mul Ms).fun_add ((((hasDerivAt_id' _).sub_const um).fun_pow 2).const_mul (ks * Ms))
  rw [hder.deriv]
  field_simp
  ring

/-- At us = urel, the in-plane elastic energy Umin of layer and cladding equals ks/(1 + ks) times Ms·(ls·Qs² + um)². -/
theorem clad_layer_energy_at_relaxed_in_plane_strain (Qs ks Ms um ls urel Umin : ℝ) (hQs : 0 < Qs) (hks : 0 < ks) (hMs : 0 < Ms)
    (eurel : urel = (ks * um - ls * Qs ^ 2) / (1 + ks))
    (eUmin : Umin = Ms * (urel + ls * Qs ^ 2) ^ 2 + ks * Ms * (urel - um) ^ 2) :
    Umin = Ms * ks / (1 + ks) * (ls * Qs ^ 2 + um) ^ 2 := by
  subst eUmin eurel
  field_simp
  ring

/-- The ratio Dsym/Ssym, the fraction of the strain-induced reduction of the quartic coefficient that a rigid cladding removes, equals (Gs·gv − Bs·gs)²/((Bs + Gs)·(Gs·gv² + Bs·gs²)) when the denominators are nonzero. -/
theorem rigid_cladding_fraction_in_moduli_and_couplings (Bs Gs gv gs Msym lsym Dsym rr Ssym : ℝ) (hBs : 0 < Bs) (hGs : 0 < Gs) (hne : Ssym ≠ 0)
    (hne1 : (Bs + Gs) * (Gs * gv ^ 2 + Bs * gs ^ 2) ≠ 0)
    (eMsym : Msym = 9 * Bs * Gs / (2 * (Bs + Gs))) (elsym : lsym = (gv / Bs - gs / Gs) / 3)
    (eDsym : Dsym = 4 * Msym * lsym ^ 2) (err : rr = gv ^ 2 / Bs + gs ^ 2 / Gs)
    (eSsym : Ssym = 2 * rr) :
    Dsym / Ssym = (Gs * gv - Bs * gs) ^ 2 / ((Bs + Gs) * (Gs * gv ^ 2 + Bs * gs ^ 2)) := by
  subst eSsym err eDsym elsym eMsym
  field_simp
  ring

end StrainCouplingAndElasticCladdingIn
